import Mathlib

/-!
# Field-gradient Raman scattering of CO₂ near a small sphere: local field and bond displacements

Raman-scattering CO₂ lies on the z axis outside a sphere (radius R, permittivity es, centred at the origin) in a unit electrostatic field along z. L and S mark laser and Stokes frequencies. KL, KS are βR³, taken positive here, with β = (es−1)/(es+2). sr is radial distance over R; s2 = x²+y²+z². fL, fS are the axial local fields, fLx the laser field's x component, etaL, etaS the sphere's shares of the axial fields, etab their mean, Fz = fL·fS, Gz = dFz/dz. Charges ±qq, separated by hh, form an axial dipole centred dd from the molecular centre. Qg, Qu are the mass-weighted symmetric and antisymmetric stretch coordinates, mo, mc the oxygen and carbon masses, Ms the total mass, l0 the equilibrium bond length. Qu displaces each oxygen by Nu·Qu and carbon by −2(mo/mc)·Nu·Qu; Qg displaces the oxygen farther from the sphere by Qg/√(2mo).
-/

open Real

namespace FieldGradientRamanScatteringOfCo

/-- For positive permittivity es, the radial factor −sr + β/sr² of the potential outside the sphere has, at the surface sr = 1, a slope equal to es times its value there. -/
theorem outer_potential_slope_at_sphere_surface (es : ℝ) (hes : 0 < es) :
    deriv (fun sr ↦ (-sr) + (es - 1) / (es + 2) / sr ^ 2) 1 = es * ((-1) + (es - 1) / (es + 2) / 1 ^ 2) := by
  have hder : HasDerivAt (fun sr ↦ (-sr) + (es - 1) / (es + 2) / sr ^ 2) _ 1 :=
    (hasDerivAt_id' _).fun_neg.fun_add ((hasDerivAt_const _ ((es - 1) / (es + 2))).fun_div ((hasDerivAt_id' _).fun_pow 2) (by positivity))
  rw [hder.deriv]
  field_simp
  ring

/-- For z > 0, the potential −z + KL·z/s³, with s = √s2, gives the transverse field component fLx = 3·KL·x·z/s⁵. -/
theorem transverse_local_field_from_potential (x y z KL fLx s2 : ℝ) (hz : 0 < z) (hKL : 0 < KL)
    (hne : (√(x ^ 2 + y ^ 2 + z ^ 2)) ^ 3 ≠ 0) (hne1 : (√s2) ^ 5 ≠ 0)
    (efLx : fLx = -deriv (fun x ↦ (-z) + KL * z / (√(x ^ 2 + y ^ 2 + z ^ 2)) ^ 3) x)
    (es2 : s2 = x ^ 2 + y ^ 2 + z ^ 2) :
    fLx = 3 * KL * x * z / (√s2) ^ 5 := by
  subst es2 efLx
  have hder : HasDerivAt (fun x ↦ (-z) + KL * z / (√(x ^ 2 + y ^ 2 + z ^ 2)) ^ 3) _ x :=
    ((hasDerivAt_const _ (KL * z)).fun_div ((((((hasDerivAt_id' _).fun_pow 2).add_const (y ^ 2)).add_const (z ^ 2)).sqrt (by positivity)).fun_pow 3) hne).const_add (-z)
  rw [hder.deriv]
  field_simp
  ring

/-- For z > 0, the axial local field fL = 1 + 2·KL/z³ has the slope dfL/dz = −3·etaL·fL/z. -/
theorem axial_local_field_slope (z KL etaL fL : ℝ) (hz : 0 < z) (hKL : 0 < KL) (eetaL : etaL = 2 * KL / (z ^ 3 + 2 * KL))
    (efL : fL = 1 + 2 * KL / z ^ 3) :
    deriv (fun z ↦ 1 + 2 * KL / z ^ 3) z = (-3) * etaL * fL / z := by
  subst efL eetaL
  have hder : HasDerivAt (fun z ↦ 1 + 2 * KL / z ^ 3) _ z :=
    ((hasDerivAt_const _ (2 * KL)).fun_div ((hasDerivAt_id' _).fun_pow 3) (by positivity)).const_add 1
  rw [hder.deriv]
  field_simp
  ring

/-- For z > 0, the product Fz of the axial laser and Stokes fields has the slope Gz = −6·etab·Fz/z. -/
theorem laser_stokes_field_product_slope (z KL KS fL fS Fz Gz etaL etaS etab : ℝ) (hz : 0 < z) (hKL : 0 < KL) (hKS : 0 < KS)
    (efL : fL = 1 + 2 * KL / z ^ 3) (efS : fS = 1 + 2 * KS / z ^ 3) (eFz : Fz = fL * fS)
    (eGz : Gz = deriv (fun z ↦ (1 + 2 * KL / z ^ 3) * (1 + 2 * KS / z ^ 3)) z)
    (eetaL : etaL = 2 * KL / (z ^ 3 + 2 * KL)) (eetaS : etaS = 2 * KS / (z ^ 3 + 2 * KS))
    (eetab : etab = (etaL + etaS) / 2) :
    Gz = (-6) * etab * Fz / z := by
  subst eetab eetaS eetaL eGz eFz efS efL
  have hder : HasDerivAt (fun z ↦ (1 + 2 * KL / z ^ 3) * (1 + 2 * KS / z ^ 3)) _ z :=
    (((hasDerivAt_const _ (2 * KL)).fun_div ((hasDerivAt_id' _).fun_pow 3) (by positivity)).const_add 1).fun_mul (((hasDerivAt_const _ (2 * KS)).fun_div ((hasDerivAt_id' _).fun_pow 3) (by positivity)).const_add 1)
  rw [hder.deriv]
  field_simp
  ring

/-- Charges ±qq at the axial positions dd ± hh/2 have a zz quadrupole moment (the sum of charge times squared position) equal to 2·dd times their dipole moment qq·hh. -/
theorem quadrupole_moment_of_displaced_dipole (dd qq hh : ℝ) (hdd : 0 < dd) (hqq : 0 < qq) (hhh : 0 < hh) :
    qq * ((dd + hh / 2) ^ 2 - (dd - hh / 2) ^ 2) = 2 * dd * qq * hh := by
  ring

/-- The extension of the C–O bond farther from the sphere, the displacement of its oxygen minus that of the carbon, has the derivative Nu·Ms/mc with respect to Qu. -/
theorem far_bond_extension_derivative_along_antisymmetric_stretch (Qg Qu mo mc Ms Nu : ℝ) (hmo : 0 < mo) (hmc : 0 < mc) (eMs : Ms = mc + 2 * mo)
    (eNu : Nu = √(mc / (2 * mo * Ms))) :
    deriv (fun Qu ↦ Qg / √(2 * mo) + √(mc / (2 * mo * (mc + 2 * mo))) * Qu - (-2) * mo / mc * √(mc / (2 * mo * (mc + 2 * mo))) * Qu) Qu = Nu * Ms / mc := by
  subst eNu eMs
  have hder : HasDerivAt (fun Qu ↦ Qg / √(2 * mo) + √(mc / (2 * mo * (mc + 2 * mo))) * Qu - (-2) * mo / mc * √(mc / (2 * mo * (mc + 2 * mo))) * Qu) _ Qu :=
    (((hasDerivAt_id' _).const_mul (√(mc / (2 * mo * (mc + 2 * mo))))).const_add (Qg / √(2 * mo))).fun_sub ((hasDerivAt_id' _).const_mul ((-2) * mo / mc * √(mc / (2 * mo * (mc + 2 * mo)))))
  rw [hder.deriv]
  field_simp
  ring

/-- The axial position of the midpoint of the C–O bond farther from the sphere has the derivative −Nu·(2·mo − mc)/(2·mc) with respect to Qu. -/
theorem far_bond_midpoint_derivative_along_antisymmetric_stretch (Qg Qu mo mc l0 Ms Nu : ℝ) (hmo : 0 < mo) (hmc : 0 < mc) (hl0 : 0 < l0)
    (eMs : Ms = mc + 2 * mo) (eNu : Nu = √(mc / (2 * mo * Ms))) :
    deriv (fun Qu ↦ l0 / 2 + ((-2) * mo / mc * √(mc / (2 * mo * (mc + 2 * mo))) * Qu + (Qg / √(2 * mo) + √(mc / (2 * mo * (mc + 2 * mo))) * Qu)) / 2) Qu = (-Nu) * (2 * mo - mc) / (2 * mc) := by
  subst eNu eMs
  have hder : HasDerivAt (fun Qu ↦ l0 / 2 + ((-2) * mo / mc * √(mc / (2 * mo * (mc + 2 * mo))) * Qu + (Qg / √(2 * mo) + √(mc / (2 * mo * (mc + 2 * mo))) * Qu)) / 2) _ Qu :=
    ((((hasDerivAt_id' _).const_mul ((-2) * mo / mc * √(mc / (2 * mo * (mc + 2 * mo))))).fun_add (((hasDerivAt_id' _).const_mul (√(mc / (2 * mo * (mc + 2 * mo))))).const_add (Qg / √(2 * mo)))).div_const 2).const_add (l0 / 2)
  rw [hder.deriv]
  field_simp
  ring

end FieldGradientRamanScatteringOfCo
